import Mathlib

/-!
# Settling loss from a stirred slurry tank: two-layer model and diffusive column

Particles in a dilute, stirred slurry of depth H settle at speed v, without resuspension. Dimensionless time is tau = vt/H.

In the two-layer model, stirring exchanges liquid at speed u between uniform layers of thickness H/2, and r = √(u/(u+v)). cu and cl are the upper and lower concentrations divided by their common initial value; Sf is the fraction still suspended. ls = 2/(1+r) and lf = 2/(1−r) are the slow and fast decay rates in units of v/H.

In a column with uniform mixing diffusivity D, x is height above the floor divided by H, P = vH/D is the Péclet number, and y is the dimensionless wavenumber of the concentration mode f(x) = exp(−Px/2)·cos(y(x−1/2)). The boundary conditions require df/dx to vanish at the floor (no mixing flux) and df/dx + P·f at the surface (no total flux).
-/

open Real

namespace SettlingLossFromAStirredSlurry

/-- The upper concentration cu = (1+r)/2·exp(−ls·tau) + (1−r)/2·exp(−lf·tau), together with the two-mode expression for cl, satisfies the upper-layer balance d(cu)/d(tau) = 2/(1−r²)·(−cu + r²·cl). -/
theorem upper_layer_solution_satisfies_balance (tau r lf ls cl cu : ℝ) (htau : 0 < tau) (hr : 0 < r) (hne : 1 - r ≠ 0)
    (hne1 : 1 - r ^ 2 ≠ 0) (elf : lf = 2 / (1 - r)) (els : ls = 2 / (1 + r))
    (ecl : cl = (1 + r) / (2 * r) * exp ((-ls) * tau) - (1 - r) / (2 * r) * exp ((-lf) * tau))
    (ecu : cu = (1 + r) / 2 * exp ((-ls) * tau) + (1 - r) / 2 * exp ((-lf) * tau)) :
    deriv (fun tau ↦ (1 + r) / 2 * exp ((-(2 / (1 + r))) * tau) + (1 - r) / 2 * exp ((-(2 / (1 - r))) * tau)) tau = 2 / (1 - r ^ 2) * ((-cu) + r ^ 2 * cl) := by
  subst ecu ecl els elf
  have hder : HasDerivAt (fun tau ↦ (1 + r) / 2 * exp ((-(2 / (1 + r))) * tau) + (1 - r) / 2 * exp ((-(2 / (1 - r))) * tau)) _ tau :=
    (((hasDerivAt_id' _).const_mul (-(2 / (1 + r)))).exp.const_mul ((1 + r) / 2)).fun_add (((hasDerivAt_id' _).const_mul (-(2 / (1 - r)))).exp.const_mul ((1 - r) / 2))
  rw [hder.deriv]
  field_simp
  ring

/-- The lower concentration cl = (1+r)/(2r)·exp(−ls·tau) − (1−r)/(2r)·exp(−lf·tau), together with the two-mode expression for cu, satisfies the lower-layer balance d(cl)/d(tau) = 2/(1−r²)·(cu − cl). -/
theorem lower_layer_solution_satisfies_balance (tau r lf ls cl cu : ℝ) (htau : 0 < tau) (hr : 0 < r) (hne : 1 - r ≠ 0)
    (hne1 : 1 - r ^ 2 ≠ 0) (elf : lf = 2 / (1 - r)) (els : ls = 2 / (1 + r))
    (ecl : cl = (1 + r) / (2 * r) * exp ((-ls) * tau) - (1 - r) / (2 * r) * exp ((-lf) * tau))
    (ecu : cu = (1 + r) / 2 * exp ((-ls) * tau) + (1 - r) / 2 * exp ((-lf) * tau)) :
    deriv (fun tau ↦ (1 + r) / (2 * r) * exp ((-(2 / (1 + r))) * tau) - (1 - r) / (2 * r) * exp ((-(2 / (1 - r))) * tau)) tau = 2 / (1 - r ^ 2) * (cu - cl) := by
  subst ecu ecl els elf
  have hder : HasDerivAt (fun tau ↦ (1 + r) / (2 * r) * exp ((-(2 / (1 + r))) * tau) - (1 - r) / (2 * r) * exp ((-(2 / (1 - r))) * tau)) _ tau :=
    (((hasDerivAt_id' _).const_mul (-(2 / (1 + r)))).exp.const_mul ((1 + r) / (2 * r))).fun_sub (((hasDerivAt_id' _).const_mul (-(2 / (1 - r)))).exp.const_mul ((1 - r) / (2 * r)))
  rw [hder.deriv]
  field_simp
  ring

/-- The two-mode expression for the scaled upper concentration equals 1 at tau = 0. -/
theorem upper_layer_concentration_starts_at_one (r : ℝ) (hr : 0 < r) (hne : 1 - r ≠ 0) :
    (1 + r) / 2 * exp ((-(2 / (1 + r))) * 0) + (1 - r) / 2 * exp ((-(2 / (1 - r))) * 0) = 1 := by
  simp
  ring

/-- The mean of the two layer concentrations cu and cl equals the surviving fraction Sf = ((1+r)²·exp(−ls·tau) − (1−r)²·exp(−lf·tau))/(4r). -/
theorem surviving_fraction_eq_mean_of_layers (tau r lf ls Sf cl cu : ℝ) (htau : 0 < tau) (hr : 0 < r) (hne : 1 - r ≠ 0)
    (elf : lf = 2 / (1 - r)) (els : ls = 2 / (1 + r))
    (eSf : Sf = ((1 + r) ^ 2 * exp ((-ls) * tau) - (1 - r) ^ 2 * exp ((-lf) * tau)) / (4 * r))
    (ecl : cl = (1 + r) / (2 * r) * exp ((-ls) * tau) - (1 - r) / (2 * r) * exp ((-lf) * tau))
    (ecu : cu = (1 + r) / 2 * exp ((-ls) * tau) + (1 - r) / 2 * exp ((-lf) * tau)) :
    (cu + cl) / 2 = Sf := by
  subst ecu ecl eSf els elf
  field_simp
  ring

/-- The surviving fraction of the two-layer model falls at a rate equal to the scaled lower concentration: d(Sf)/d(tau) = −cl. -/
theorem surviving_fraction_falls_at_lower_layer_concentration (tau r lf ls cl : ℝ) (htau : 0 < tau) (hr : 0 < r) (hne : 1 - r ≠ 0)
    (elf : lf = 2 / (1 - r)) (els : ls = 2 / (1 + r))
    (ecl : cl = (1 + r) / (2 * r) * exp ((-ls) * tau) - (1 - r) / (2 * r) * exp ((-lf) * tau)) :
    deriv (fun tau ↦ ((1 + r) ^ 2 * exp ((-(2 / (1 + r))) * tau) - (1 - r) ^ 2 * exp ((-(2 / (1 - r))) * tau)) / (4 * r)) tau = -cl := by
  subst ecl els elf
  have hder : HasDerivAt (fun tau ↦ ((1 + r) ^ 2 * exp ((-(2 / (1 + r))) * tau) - (1 - r) ^ 2 * exp ((-(2 / (1 - r))) * tau)) / (4 * r)) _ tau :=
    ((((hasDerivAt_id' _).const_mul (-(2 / (1 + r)))).exp.const_mul ((1 + r) ^ 2)).fun_sub (((hasDerivAt_id' _).const_mul (-(2 / (1 - r)))).exp.const_mul ((1 - r) ^ 2))).div_const (4 * r)
  rw [hder.deriv]
  field_simp
  ring

/-- At the floor, x = 0, the slope df/dx of the column mode equals y·sin(y/2) − (P/2)·cos(y/2). -/
theorem column_mode_slope_at_floor (P y : ℝ) (hP : 0 < P) (hy : 0 < y) :
    deriv (fun x ↦ exp ((-P) * x / 2) * cos (y * (x - 1 / 2))) 0 = y * sin (y / 2) - P / 2 * cos (y / 2) := by
  have hder : HasDerivAt (fun x ↦ exp ((-P) * x / 2) * cos (y * (x - 1 / 2))) _ 0 :=
    (((hasDerivAt_id' _).const_mul (-P)).div_const 2).exp.fun_mul (((hasDerivAt_id' _).sub_const (1 / 2)).const_mul y).cos
  rw [hder.deriv]
  simp
  ring

/-- At the surface, x = 1, the total-flux expression df/dx + P·f of the column mode equals exp(−P/2)·((P/2)·cos(y/2) − y·sin(y/2)). -/
theorem column_mode_total_flux_at_surface (P y : ℝ) (hP : 0 < P) (hy : 0 < y) :
    deriv (fun x ↦ exp ((-P) * x / 2) * cos (y * (x - 1 / 2))) 1 + P * (exp ((-P) * 1 / 2) * cos (y * (1 - 1 / 2))) = exp ((-P) / 2) * (P / 2 * cos (y / 2) - y * sin (y / 2)) := by
  have hder : HasDerivAt (fun x ↦ exp ((-P) * x / 2) * cos (y * (x - 1 / 2))) _ 1 :=
    (((hasDerivAt_id' _).const_mul (-P)).div_const 2).exp.fun_mul (((hasDerivAt_id' _).sub_const (1 / 2)).const_mul y).cos
  rw [hder.deriv]
  ring

end SettlingLossFromAStirredSlurry
